import Mathlib

/-!
# Variance of an overlay estimate from alternating linewidths

Two exposures print interleaved trenches, each at pitch 2·p0. Their overlay offset is estimated as half the difference between the mean widths of n odd and n even lines. Trench centres and widths fluctuate independently, with standard deviations sx and sw. Each linewidth then has variance s2 = 2·sx² + sw²/2. Neighbouring linewidths have correlation rh or rho, equal to (sw²/4 − sx²)/s2; other pairs are independent. The estimator's variance is s2·(2n − 2(2n − 1)·rho)/(4n²). The factor vf is its ratio to s2/(2n), the value for independent lines, and Nrho = rho/(1 − 2·rho).

In the last theorem, lines are independent and each width is averaged over a length l0. Width roughness has standard deviation r0 and exponential covariance with correlation length xi0. For l0 ≫ xi0, the linewidth variance is taken at leading order, r0²·2·xi0/l0.
-/

open Real

namespace VarianceOfAnOverlayEstimateFrom

/-- The linewidth variance s2 times 1 − 2·rh equals 4·sx², four times the variance of a trench centre. -/
theorem one_sub_two_corr_mul_variance_eq_four_placement_variance (sx sw s2 rh : ℝ) (hsx : 0 < sx) (hsw : 0 < sw) (es2 : s2 = 2 * sx ^ 2 + sw ^ 2 / 2)
    (erh : rh = (sw ^ 2 / 4 - sx ^ 2) / s2) :
    (1 - 2 * rh) * s2 = 4 * sx ^ 2 := by
  subst erh es2
  field_simp
  ring

/-- For positive neighbour correlation, the estimator's variance in units of s2, (2n − 2(2n − 1)·rho)/(4n²), equals vf/(2n) with vf = 1 − 2·rho + rho/n. -/
theorem estimator_variance_eq_variance_factor_div_two_n (n rho vf : ℝ) (hn : 0 < n) (hrho : 0 < rho) (evf : vf = 1 - 2 * rho + rho / n) :
    (2 * n - 2 * (2 * n - 1) * rho) / (4 * n ^ 2) = vf / (2 * n) := by
  subst evf
  field_simp
  ring

/-- The standard error relative to that for independent lines, √(1 − 2·rho + rho/n), has derivative −(1 − 1/(2n)) with respect to rho at rho = 0. -/
theorem relative_standard_error_slope_at_zero_correlation (n : ℝ) (hn : 0 < n) :
    deriv (fun rho ↦ √(1 - 2 * rho + rho / n)) 0 = -(1 - 1 / (2 * n)) := by
  have hder : HasDerivAt (fun rho ↦ √(1 - 2 * rho + rho / n)) _ 0 :=
    ((((hasDerivAt_id' _).const_mul 2).const_sub 1).fun_add ((hasDerivAt_id' _).div_const n)).sqrt (by positivity)
  rw [hder.deriv]
  simp
  ring

/-- For positive rho other than 1/2, the variance factor vf equals (1 − 2·rho)(1 + Nrho/n). -/
theorem variance_factor_factorization (n rho Nrho vf : ℝ) (hn : 0 < n) (hrho : 0 < rho) (hne : 1 - 2 * rho ≠ 0)
    (eNrho : Nrho = rho / (1 - 2 * rho)) (evf : vf = 1 - 2 * rho + rho / n) :
    vf = (1 - 2 * rho) * (1 + Nrho / n) := by
  subst evf eNrho
  field_simp

/-- For positive rho other than 1/2, the estimator's variance in units of s2, vf/(2n), equals rho/(2n²) times 1 + n/Nrho. -/
theorem estimator_variance_eq_inverse_square_term_mul_correction (n rho Nrho vf : ℝ) (hn : 0 < n) (hrho : 0 < rho) (hne : 1 - 2 * rho ≠ 0)
    (hne1 : Nrho ≠ 0) (eNrho : Nrho = rho / (1 - 2 * rho)) (evf : vf = 1 - 2 * rho + rho / n) :
    vf / (2 * n) = rho / (2 * n ^ 2) * (1 + n / Nrho) := by
  subst evf eNrho
  field_simp
  ring

/-- At rho = −1/2, where only the trench centres fluctuate, the estimator's variance in units of s2 equals (1 − 1/(4n))/n. -/
theorem estimator_variance_for_placement_noise_alone (n : ℝ) (hn : 0 < n) :
    (1 - 2 * ((-1) / 2) + (-1) / 2 / n) / (2 * n) = (1 - 1 / (4 * n)) / n := by
  ring

/-- At rho = 1/2, where only the trench widths fluctuate, the estimator's variance in units of s2 equals 1/(2n)². -/
theorem estimator_variance_for_width_noise_alone (n : ℝ) (hn : 0 < n) :
    (1 - 2 * (1 / 2) + 1 / 2 / n) / (2 * n) = 1 / (2 * n) ^ 2 := by
  ring

/-- For independent lines, the estimator's leading-order variance for long segments, r0²·(2·xi0/l0)/(2n), equals 2·r0²·p0·xi0 divided by the measured area 2n·p0·l0. -/
theorem long_segment_variance_in_terms_of_measured_area (p0 n r0 xi0 l0 : ℝ) (hp0 : 0 < p0) (hn : 0 < n) (hr0 : 0 < r0) (hxi0 : 0 < xi0)
    (hl0 : 0 < l0) :
    r0 ^ 2 * (2 * xi0 / l0) / (2 * n) = r0 ^ 2 * 2 * p0 * xi0 / (2 * n * p0 * l0) := by
  field_simp

end VarianceOfAnOverlayEstimateFrom
